import Mathlib

/-!
# Settled skew of two clock nodes joined by a resistive link

Two clock nodes, each with capacitance cc to ground and initially discharged, are driven through equal resistances r and joined by a link resistance rs. The ideal sources are identical voltage ramps, the second delayed by d. By Kirchhoff's current law, the mean and the difference of the node voltages are first-order lags with time constants tau = r·cc and eta·tau, where eta = 1/(1 + 2r/rs). For a unit-gain lag with time constant th, g is the response at time x to a unit-slope ramp. While both sources rise, each node voltage is a straight line plus a decaying transient; lag1 and lag2 are the delays of the lines of nodes 1 and 2 behind the first source's ramp, their formulas taken as premises. Once both sources have reached their common final voltage, x1 and x2 are the node voltages minus that voltage.
-/

open Real

namespace SettledSkewOfTwoClockNodes

/-- For a positive time constant th, the function g = x − th·(1 − exp(−x/th)) satisfies the ramp-driven lag equation th·dg/dx + g = x at every time x > 0. -/
theorem ramp_response_solves_lag_equation (x th g : ℝ) (hx : 0 < x) (hth : 0 < th) (eg : g = x - th * (1 - exp ((-x) / th))) :
    th * deriv (fun x ↦ x - th * (1 - exp ((-x) / th))) x + g = x := by
  subst eg
  have hder : HasDerivAt (fun x ↦ x - th * (1 - exp ((-x) / th))) _ x :=
    (hasDerivAt_id' _).fun_sub ((((hasDerivAt_id' _).fun_neg.div_const th).exp.const_sub 1).const_mul th)
  rw [hder.deriv]
  field_simp
  ring

/-- The ramp response x − th·(1 − exp(−x/th)) vanishes at time x = 0. -/
theorem ramp_response_starts_at_zero (th : ℝ) (hth : 0 < th) :
    0 - th * (1 - exp ((-0) / th)) = 0 := by
  norm_num

/-- The delays lag1 = tau + (1 − eta)·d/2 and lag2 = tau + (1 + eta)·d/2 differ by the settled skew lag2 − lag1 = d/(1 + 2r/rs), which does not depend on the capacitance. -/
theorem settled_skew_from_line_delays (d r rs cc eta tau lag1 lag2 : ℝ) (hd : 0 < d) (hr : 0 < r) (hrs : 0 < rs) (hcc : 0 < cc)
    (eeta : eta = 1 / (1 + 2 * r / rs)) (etau : tau = r * cc)
    (elag1 : lag1 = tau + (1 - eta) * d / 2) (elag2 : lag2 = tau + (1 + eta) * d / 2) :
    lag2 - lag1 = d / (1 + 2 * r / rs) := by
  subst elag2 elag1 etau eeta
  ring

/-- The sum over both nodes of the voltage deviation times the net current into the node equals −(x1² + x2²)/r − (x1 − x2)²/rs, the negative of the power dissipated in the two driver resistances and the link. -/
theorem deviation_power_eq_neg_resistive_dissipation (r rs x1 x2 : ℝ) (hr : 0 < r) (hrs : 0 < rs) :
    x1 * ((-x1) / r - (x1 - x2) / rs) + x2 * ((-x2) / r + (x1 - x2) / rs) = (-(x1 ^ 2 + x2 ^ 2)) / r - (x1 - x2) ^ 2 / rs := by
  ring

end SettledSkewOfTwoClockNodes
